import Mathlib

/-!
# Photoacid generator loading and the acid at the bottom of a resist film

Monochromatic light enters a resist film of thickness d, without scattering or substrate reflection. Photoacid generator molecules, initially of uniform density n0, have absorption cross-section s0; absorbing a photon converts one with probability p0, releasing one acid molecule. Nothing diffuses. The matrix has natural absorption coefficient a0; z is depth and q0 the entering photon fluence. The transmitted fraction T and acid density H obey ∂T/∂z = −[s0·(n0−H)+σ′·H+a0]·T and ∂H/∂q0 = p0·s0·T·(n0−H), with σ′ the products' cross-section. Two cases are solved: no bleaching (σ′ = s0), and complete bleaching (σ′ = 0) in a transparent matrix. The scaled variables are x = s0·n0·d and m = a0·d (optical depths of generator and matrix), xi = s0·n0·z (scaled depth) and u = p0·s0·q0 (scaled dose). The scaled bottom acid is s0·d·H at depth d.
-/

open Real

namespace PhotoacidGeneratorLoadingAndTheAcid

/-- Without bleaching, the transmitted fraction T = exp(−(s0·n0 + a0)·z) satisfies the Beer–Lambert equation ∂T/∂z = −(s0·n0 + a0)·T. -/
theorem unbleached_transmission_satisfies_beer_lambert (n0 s0 a0 z : ℝ) (hn0 : 0 < n0) (hs0 : 0 < s0) (ha0 : 0 < a0) (hz : 0 < z) :
    deriv (fun z ↦ exp ((-(s0 * n0 + a0)) * z)) z = (-(s0 * n0 + a0)) * exp ((-(s0 * n0 + a0)) * z) := by
  have hder : HasDerivAt (fun z ↦ exp ((-(s0 * n0 + a0)) * z)) _ z :=
    ((hasDerivAt_id' _).const_mul (-(s0 * n0 + a0))).exp
  rw [hder.deriv]
  ring

/-- Without bleaching, the acid density H = n0·(1 − exp(−p0·s0·q0·T)), with T = exp(−(s0·n0 + a0)·z), satisfies the rate equation ∂H/∂q0 = p0·s0·T·(n0 − H). -/
theorem unbleached_acid_density_satisfies_rate_equation (n0 s0 p0 q0 a0 z : ℝ) (hn0 : 0 < n0) (hs0 : 0 < s0) (hp0 : 0 < p0) (hq0 : 0 < q0)
    (ha0 : 0 < a0) (hz : 0 < z) :
    deriv (fun q0 ↦ n0 * (1 - exp ((-p0) * s0 * q0 * exp ((-(s0 * n0 + a0)) * z)))) q0 = p0 * s0 * exp ((-(s0 * n0 + a0)) * z) * (n0 - n0 * (1 - exp ((-p0) * s0 * q0 * exp ((-(s0 * n0 + a0)) * z)))) := by
  have hder : HasDerivAt (fun q0 ↦ n0 * (1 - exp ((-p0) * s0 * q0 * exp ((-(s0 * n0 + a0)) * z)))) _ q0 :=
    ((((hasDerivAt_id' _).const_mul ((-p0) * s0)).mul_const (exp ((-(s0 * n0 + a0)) * z))).exp.const_sub 1).const_mul n0
  rw [hder.deriv]
  ring

/-- Without bleaching, the derivative of the acid density at depth z with respect to the fluence, taken at zero fluence, is p0·s0·n0·exp(−(s0·n0 + a0)·z). -/
theorem acid_formed_per_fluence_at_zero_dose (n0 s0 p0 a0 z : ℝ) (hn0 : 0 < n0) (hs0 : 0 < s0) (hp0 : 0 < p0) (ha0 : 0 < a0)
    (hz : 0 < z) :
    deriv (fun q0 ↦ n0 * (1 - exp ((-p0) * s0 * q0 * exp ((-(s0 * n0 + a0)) * z)))) 0 = p0 * s0 * n0 * exp ((-(s0 * n0 + a0)) * z) := by
  have hder : HasDerivAt (fun q0 ↦ n0 * (1 - exp ((-p0) * s0 * q0 * exp ((-(s0 * n0 + a0)) * z)))) _ 0 :=
    ((((hasDerivAt_id' _).const_mul ((-p0) * s0)).mul_const (exp ((-(s0 * n0 + a0)) * z))).exp.const_sub 1).const_mul n0
  rw [hder.deriv]
  simp
  ring

/-- The low-dose acid density at the bottom is proportional to x·exp(−x − m). The logarithmic derivative of this expression with respect to x is 1/x − 1, which does not contain the matrix optical depth m. -/
theorem low_dose_bottom_acid_log_derivative_independent_of_matrix (x m : ℝ) (hx : 0 < x) (hm : 0 < m) :
    deriv (fun x ↦ log (x * exp ((-x) - m))) x = 1 / x - 1 := by
  have hder : HasDerivAt (fun x ↦ log (x * exp ((-x) - m))) _ x :=
    ((hasDerivAt_id' _).fun_mul ((hasDerivAt_id' _).fun_neg.sub_const m).exp).log (by positivity)
  rw [hder.deriv]
  field_simp
  ring

/-- For a positive scaled dose u, the quotient (1 − exp(−u))/(exp(u) − 1) equals exp(−u). This quotient is the ratio of (1 − exp(−u))/u to (exp(u) − 1)/u, the expressions that bound the bottom acid relative to its low-dose form from below and above. -/
theorem ratio_of_bottom_acid_bounds_eq_exp_neg_dose (u : ℝ) (hu : 0 < u) (hne : exp u - 1 ≠ 0) :
    (1 - exp (-u)) / (exp u - 1) = exp (-u) := by
  simp only [Real.exp_add, Real.exp_sub, Real.exp_neg]
  field_simp

/-- For complete bleaching in a transparent matrix, the transmitted fraction T = exp(u)/(exp(xi) + exp(u) − 1) has the derivative −p·T with respect to the scaled depth xi, where p = exp(xi)/(exp(xi) + exp(u) − 1) is the fraction of intact generator. -/
theorem bleaching_transmission_satisfies_beer_lambert (u xi : ℝ) (hu : 0 < u) (hxi : 0 < xi) (hne : exp xi + exp u - 1 ≠ 0)
    (hne1 : (exp xi + exp u - 1) ^ 2 ≠ 0) :
    deriv (fun xi ↦ exp u / (exp xi + exp u - 1)) xi = (-exp xi) * exp u / (exp xi + exp u - 1) ^ 2 := by
  have hder : HasDerivAt (fun xi ↦ exp u / (exp xi + exp u - 1)) _ xi :=
    (hasDerivAt_const _ (exp u)).fun_div (((hasDerivAt_id' _).exp.add_const (exp u)).sub_const 1) hne
  rw [hder.deriv]
  ring

/-- For complete bleaching in a transparent matrix, the intact fraction p = exp(xi)/(exp(xi) + exp(u) − 1) has the derivative −p·T with respect to the scaled dose u, where T = exp(u)/(exp(xi) + exp(u) − 1). -/
theorem bleaching_intact_fraction_satisfies_rate_equation (u xi : ℝ) (hu : 0 < u) (hxi : 0 < xi) (hne : exp xi + exp u - 1 ≠ 0)
    (hne1 : (exp xi + exp u - 1) ^ 2 ≠ 0) :
    deriv (fun u ↦ exp xi / (exp xi + exp u - 1)) u = (-exp xi) * exp u / (exp xi + exp u - 1) ^ 2 := by
  have hder : HasDerivAt (fun u ↦ exp xi / (exp xi + exp u - 1)) _ u :=
    (hasDerivAt_const _ (exp xi)).fun_div (((hasDerivAt_id' _).exp.const_add (exp xi)).sub_const 1) hne
  rw [hder.deriv]
  ring

/-- For complete bleaching in a transparent matrix, with b = exp(u) − 1, the scaled bottom acid x·b/(exp(x) + b) has the derivative b·(b − (x − 1)·exp(x))/(exp(x) + b)² with respect to the generator optical depth x. -/
theorem bleaching_bottom_acid_derivative_in_loading (x u : ℝ) (hx : 0 < x) (hu : 0 < u) (hne : exp x + exp u - 1 ≠ 0)
    (hne1 : (exp x + exp u - 1) ^ 2 ≠ 0) :
    deriv (fun x ↦ x * (exp u - 1) / (exp x + exp u - 1)) x = (exp u - 1) * (exp u - 1 - (x - 1) * exp x) / (exp x + exp u - 1) ^ 2 := by
  have hder : HasDerivAt (fun x ↦ x * (exp u - 1) / (exp x + exp u - 1)) _ x :=
    ((hasDerivAt_id' _).mul_const (exp u - 1)).fun_div (((hasDerivAt_id' _).exp.add_const (exp u)).sub_const 1) hne
  rw [hder.deriv]
  ring

end PhotoacidGeneratorLoadingAndTheAcid
